import Mathlib

/-!
# Activities in ideal Temkin melts: Li₂CO₃–K₂CO₃ and CaO–CaF₂

Two molten salt mixtures are treated as ideal in Temkin's sense: cations mix at random on one sublattice and anions on another, and apart from the configurational entropy the Gibbs energy is a sum of contributions proportional to the amounts of the ions. In the Li₂CO₃–K₂CO₃ melt, u is the amount of Li₂CO₃ and v that of K₂CO₃, in moles. In the CaO–CaF₂ melt, u is the amount of CaO and v that of CaF₂. In both, X = u/(u + v) is the mole fraction of the first salt. The differentiated function is the Gibbs energy of mixing divided by RT, with the pure liquid salts as reference. Its derivative with respect to the amount of one salt, with the other amount fixed, is the natural logarithm of that salt's activity.
-/

open Real

namespace ActivitiesInIdealTemkinMeltsLi

/-- In the Li₂CO₃–K₂CO₃ melt, the derivative of the Gibbs energy of mixing over RT with respect to the amount of Li₂CO₃ is 2 ln X. The activity of Li₂CO₃ is thus X². -/
theorem deriv_mixing_gibbs_li2co3_eq_two_log (u v X : ℝ) (hu : 0 < u) (hv : 0 < v) (eX : X = u / (u + v)) :
    deriv (fun u ↦ 2 * u * log (u / (u + v)) + 2 * v * log (v / (u + v))) u = 2 * log X := by
  subst eX
  have hder : HasDerivAt (fun u ↦ 2 * u * log (u / (u + v)) + 2 * v * log (v / (u + v))) _ u :=
    (((hasDerivAt_id' _).const_mul 2).fun_mul (((hasDerivAt_id' _).fun_div ((hasDerivAt_id' _).add_const v) (by positivity)).log (by positivity))).fun_add ((((hasDerivAt_const _ v).fun_div ((hasDerivAt_id' _).add_const v) (by positivity)).log (by positivity)).const_mul (2 * v))
  rw [hder.deriv]
  field_simp
  ring

/-- In the Li₂CO₃–K₂CO₃ melt, the derivative of the Gibbs energy of mixing over RT with respect to the amount of K₂CO₃ is 2 ln(1 − X). The activity of K₂CO₃ is thus (1 − X)². -/
theorem deriv_mixing_gibbs_k2co3_eq_two_log (u v X : ℝ) (hu : 0 < u) (hv : 0 < v) (eX : X = u / (u + v)) :
    deriv (fun v ↦ 2 * u * log (u / (u + v)) + 2 * v * log (v / (u + v))) v = 2 * log (1 - X) := by
  subst eX
  have hder : HasDerivAt (fun v ↦ 2 * u * log (u / (u + v)) + 2 * v * log (v / (u + v))) _ v :=
    ((((hasDerivAt_const _ u).fun_div ((hasDerivAt_id' _).const_add u) (by positivity)).log (by positivity)).const_mul (2 * u)).fun_add (((hasDerivAt_id' _).const_mul 2).fun_mul (((hasDerivAt_id' _).fun_div ((hasDerivAt_id' _).const_add u) (by positivity)).log (by positivity)))
  rw [hder.deriv]
  field_simp
  ring

/-- In the CaO–CaF₂ melt, the derivative of the Gibbs energy of mixing over RT with respect to the amount of CaO is ln(X/(2 − X)). The activity of CaO is thus X/(2 − X), the fraction of oxide among the anions. -/
theorem deriv_mixing_gibbs_cao_eq_log_oxide_fraction (u v X : ℝ) (hu : 0 < u) (hv : 0 < v) (hne : 2 - X ≠ 0) (eX : X = u / (u + v)) :
    deriv (fun u ↦ u * log (u / (u + 2 * v)) + 2 * v * log (2 * v / (u + 2 * v))) u = log (X / (2 - X)) := by
  subst eX
  have hder : HasDerivAt (fun u ↦ u * log (u / (u + 2 * v)) + 2 * v * log (2 * v / (u + 2 * v))) _ u :=
    ((hasDerivAt_id' _).fun_mul (((hasDerivAt_id' _).fun_div ((hasDerivAt_id' _).add_const (2 * v)) (by positivity)).log (by positivity))).fun_add ((((hasDerivAt_const _ (2 * v)).fun_div ((hasDerivAt_id' _).add_const (2 * v)) (by positivity)).log (by positivity)).const_mul (2 * v))
  rw [hder.deriv]
  field_simp
  ring

/-- In the CaO–CaF₂ melt, the derivative of the Gibbs energy of mixing over RT with respect to the amount of CaF₂ is 2 ln(2(1 − X)/(2 − X)). The activity of CaF₂ is thus the square of the fraction of fluoride among the anions. -/
theorem deriv_mixing_gibbs_caf2_eq_two_log_fluoride_fraction (u v X : ℝ) (hu : 0 < u) (hv : 0 < v) (hne : 2 - X ≠ 0) (eX : X = u / (u + v)) :
    deriv (fun v ↦ u * log (u / (u + 2 * v)) + 2 * v * log (2 * v / (u + 2 * v))) v = 2 * log (2 * (1 - X) / (2 - X)) := by
  subst eX
  have hder : HasDerivAt (fun v ↦ u * log (u / (u + 2 * v)) + 2 * v * log (2 * v / (u + 2 * v))) _ v :=
    ((((hasDerivAt_const _ u).fun_div (((hasDerivAt_id' _).const_mul 2).const_add u) (by positivity)).log (by positivity)).const_mul u).fun_add (((hasDerivAt_id' _).const_mul 2).fun_mul ((((hasDerivAt_id' _).const_mul 2).fun_div (((hasDerivAt_id' _).const_mul 2).const_add u) (by positivity)).log (by positivity)))
  rw [hder.deriv]
  field_simp
  ring

end ActivitiesInIdealTemkinMeltsLi
